import Mathlib

/-!
# Solute segregation to grain boundaries: interior concentration in the dilute regime

A metal closed to solute consists of parallel grain-boundary layers of width w and the grain interiors between them. Solute atoms do not interact, and their distribution between boundary and interior sites is in equilibrium. In the dilute regime the solute fraction in the boundary is exp u times that in the interior. Here u = ε/(k_B T), where ε is the energy released when a solute atom moves from an interior site to a boundary site in exchange for a host atom. x0 is the mean solute fraction, f the volume fraction of the boundaries, dd the distance between the centres of neighbouring layers, and ll = w(exp u − 1) the capture length. Conservation of solute gives the interior fraction x0/(1 + f(exp u − 1)), which with f = w/dd equals x0·dd/(dd + ll).
-/

open Real

namespace SoluteSegregationToGrainBoundariesInterior

/-- The derivative of the interior solute fraction x0·dd/(dd + ll) with respect to the boundary spacing dd, at fixed mean fraction and capture length, is x0·ll/(dd + ll)². -/
theorem deriv_interior_fraction_wrt_boundary_spacing (x0 dd ll : ℝ) (hx0 : 0 < x0) (hdd : 0 < dd) (hll : 0 < ll) :
    deriv (fun dd ↦ x0 * dd / (dd + ll)) dd = x0 * ll / (dd + ll) ^ 2 := by
  have hder : HasDerivAt (fun dd ↦ x0 * dd / (dd + ll)) _ dd :=
    ((hasDerivAt_id' _).const_mul x0).fun_div ((hasDerivAt_id' _).add_const ll) (by positivity)
  rw [hder.deriv]
  ring

/-- At fixed mean fraction and boundary volume fraction, the derivative of the logarithm of the interior solute fraction with respect to u = ε/(k_B T) is −f·exp u/(1 + f(exp u − 1)). This is minus the share of all solute that sits in the boundaries. -/
theorem deriv_log_interior_fraction_eq_neg_bound_fraction (f x0 u : ℝ) (hf : 0 < f) (hx0 : 0 < x0) (hu : 0 < u) (hne : 1 + f * (exp u - 1) ≠ 0) :
    deriv (fun u ↦ log (x0 / (1 + f * (exp u - 1)))) u = (-f) * exp u / (1 + f * (exp u - 1)) := by
  have hder : HasDerivAt (fun u ↦ log (x0 / (1 + f * (exp u - 1)))) _ u :=
    ((hasDerivAt_const _ x0).fun_div ((((hasDerivAt_id' _).exp.sub_const 1).const_mul f).const_add 1) hne).log (by positivity)
  rw [hder.deriv]
  field_simp
  ring

end SoluteSegregationToGrainBoundariesInterior
